import Mathlib

/-!
# Steady diffusion to voids in a circular metal plate: ring flux and image-source identity

Atoms diffuse steadily in a circular metal plate with stress-free voids, whose edge is held at tension σ₀. With σ the stress, the relieved fraction u = 1 − σ/σ₀ obeys the two-dimensional Laplace equation, with u = 1 on void rims and u = 0 on the edge. A void gains volume in proportion to the flux of −∇u out of its rim.

For a concentric ring with inner radius r1 and outer radius r2, u = log(r2/r)/log(r2/r1), where r is the distance from the centre and log is the natural logarithm.

For off-centre voids, Rs is the plate's radius and z = x + iy is a point measured from its centre. A logarithmic source at position b on the x axis, with an opposite image at Rs²/b, gives the field G = log(|Rs² − bz|/(Rs·|z − b|)).
-/

open Real

namespace SteadyDiffusionToVoidsInA

/-- For positive r, r1 and r2 with log(r2/r1) ≠ 0, the profile u = log(r2/r)/log(r2/r1) has flux −2πr·du/dr = 2π/log(r2/r1) through the circle of radius r, whatever the value of r. -/
theorem concentric_ring_flux_independent_of_radius (r r1 r2 : ℝ) (hr : 0 < r) (hr1 : 0 < r1) (hr2 : 0 < r2) (hne : log (r2 / r1) ≠ 0) :
    (-2) * π * r * deriv (fun r ↦ log (r2 / r) / log (r2 / r1)) r = 2 * π / log (r2 / r1) := by
  have hder : HasDerivAt (fun r ↦ log (r2 / r) / log (r2 / r1)) _ r :=
    (((hasDerivAt_const _ r2).fun_div (hasDerivAt_id' _) (by positivity)).log (by positivity)).div_const (log (r2 / r1))
  rw [hder.deriv]
  field_simp
  ring

/-- For a plate of radius Rs > 0, the difference between the squared numerator and squared denominator of the ratio in G factors as |Rs² − bz|² − Rs²|z − b|² = (Rs² − b²)(Rs² − |z|²), written here in the coordinates x and y. -/
theorem source_image_squared_moduli_difference_factors (x y b Rs : ℝ) (hRs : 0 < Rs) :
    (Rs ^ 2 - b * x) ^ 2 + (b * y) ^ 2 - Rs ^ 2 * ((x - b) ^ 2 + y ^ 2) = (Rs ^ 2 - b ^ 2) * (Rs ^ 2 - x ^ 2 - y ^ 2) := by
  ring

end SteadyDiffusionToVoidsInA
